import Mathlib

/-!
# Dispersion force between a sphere and an oxidised wafer

A rigid, smooth sphere of radius Rr faces a flat wafer under water. The gap Ds runs from its lowest point to the wafer surface. The wafer is an oxide film of thickness ts on silicon. Molecules attract with nonretarded, pairwise additive 1/r⁶ energies, and each phase has uniform density. Aa and Ab are the Hamaker constants for sphere–water–oxide and sphere–water–silicon.

Summing over pairs gives the attractive force per unit Hamaker constant from a homogeneous half-space whose surface lies a distance x below the sphere's lowest point: f = f(x) = 2Rr³/[3x²(x + 2Rr)²]. The theorems take this expression as given. The quantity qs = {Ds(Ds + 2Rr)/[(Ds + ts)(Ds + ts + 2Rr)]}² is the fraction of a homogeneous wafer's force supplied by material deeper than ts. All lengths and both Hamaker constants are positive; log is the natural logarithm.
-/

open Real

namespace DispersionForceBetweenASphereAnd

/-- The force per unit Hamaker constant, f, equals the small-gap form Rr/(6x²) divided by the curvature term (1 + x/(2Rr))². -/
theorem sphere_force_eq_small_gap_form_times_curvature_factor (x Rr f : ℝ) (hx : 0 < x) (hRr : 0 < Rr)
    (ef : f = 2 * Rr ^ 3 / (3 * x ^ 2 * (x + 2 * Rr) ^ 2)) :
    f = Rr / (6 * x ^ 2) / (1 + x / (2 * Rr)) ^ 2 := by
  subst ef
  field_simp
  ring

/-- The ratio f(Ds + ts)/f(Ds), the force from material deeper than ts over the force from the whole homogeneous wafer, equals qs. -/
theorem force_fraction_from_material_below_depth (Rr Ds ts qs : ℝ) (hRr : 0 < Rr) (hDs : 0 < Ds) (hts : 0 < ts)
    (eqs : qs = (Ds * (Ds + 2 * Rr) / ((Ds + ts) * (Ds + ts + 2 * Rr))) ^ 2) :
    2 * Rr ^ 3 / (3 * (Ds + ts) ^ 2 * (Ds + ts + 2 * Rr) ^ 2) / (2 * Rr ^ 3 / (3 * Ds ^ 2 * (Ds + 2 * Rr) ^ 2)) = qs := by
  subst eqs
  field_simp

/-- The film contribution Aa·[f(Ds) − f(Ds + ts)] plus the silicon contribution Ab·f(Ds + ts) equals the solid-oxide force Aa·f(Ds) times 1 + qs·(Ab − Aa)/Aa. -/
theorem oxidised_wafer_force_eq_solid_oxide_force_times_correction (Rr Ds ts Aa Ab qs : ℝ) (hRr : 0 < Rr) (hDs : 0 < Ds) (hts : 0 < ts) (hAa : 0 < Aa)
    (hAb : 0 < Ab) (eqs : qs = (Ds * (Ds + 2 * Rr) / ((Ds + ts) * (Ds + ts + 2 * Rr))) ^ 2) :
    Aa * (2 * Rr ^ 3 / (3 * Ds ^ 2 * (Ds + 2 * Rr) ^ 2) - 2 * Rr ^ 3 / (3 * (Ds + ts) ^ 2 * (Ds + ts + 2 * Rr) ^ 2)) + Ab * (2 * Rr ^ 3 / (3 * (Ds + ts) ^ 2 * (Ds + ts + 2 * Rr) ^ 2)) = Aa * (2 * Rr ^ 3 / (3 * Ds ^ 2 * (Ds + 2 * Rr) ^ 2)) * (1 + (Ab - Aa) / Aa * qs) := by
  subst eqs
  field_simp
  ring

/-- The derivative of [Rr/x + Rr/(x + 2Rr) + log(x/(x + 2Rr))]/6 with respect to the distance x is −f, minus the force per unit Hamaker constant. -/
theorem deriv_energy_function_eq_neg_force_function (x Rr f : ℝ) (hx : 0 < x) (hRr : 0 < Rr)
    (ef : f = 2 * Rr ^ 3 / (3 * x ^ 2 * (x + 2 * Rr) ^ 2)) :
    deriv (fun x ↦ (Rr / x + Rr / (x + 2 * Rr) + log (x / (x + 2 * Rr))) / 6) x = -f := by
  subst ef
  have hder : HasDerivAt (fun x ↦ (Rr / x + Rr / (x + 2 * Rr) + log (x / (x + 2 * Rr))) / 6) _ x :=
    ((((hasDerivAt_const _ Rr).fun_div (hasDerivAt_id' _) (by positivity)).fun_add ((hasDerivAt_const _ Rr).fun_div ((hasDerivAt_id' _).add_const (2 * Rr)) (by positivity))).fun_add (((hasDerivAt_id' _).fun_div ((hasDerivAt_id' _).add_const (2 * Rr)) (by positivity)).log (by positivity))).div_const 6
  rw [hder.deriv]
  field_simp
  ring

end DispersionForceBetweenASphereAnd
